import Mathlib

/-!
# Screening of a cavity mode in IEF-PCM and C-PCM

A solute charge lies inside a smooth cavity of permittivity 1, surrounded by a dielectric of relative permittivity eps. The apparent surface charge σ is taken to obey the IEF-PCM equation

[2π(eps + 1) − (eps − 1)D*]σ = −(eps − 1)(2π − D*)τ.

Here τ is the surface layer reproducing the solute's vacuum potential outside, and D* is the Neumann–Poincaré operator, whose kernel is the outward normal derivative of 1/|s − s′| at s. For one eigenmode of D*, lam is the eigenvalue, and x = (2π + lam)/(2π − lam) is the inside-to-outside ratio of ∫|∇u|² dV, with u the mode's potential.

Mode by mode, σ = −fτ defines the screening factor f; C-PCM uses f = (eps − 1)/eps throughout. A mode's solvation energy is f times a negative prefactor common to both models. The theorems are algebraic identities for these factors.
-/

open Real

namespace ScreeningOfACavityModeIn

/-- For eps > 0 and nonzero denominators, the IEF-PCM screening factor (eps − 1)(2π − lam)/[2π(eps + 1) − lam(eps − 1)] of a mode equals (eps − 1)/(eps + x), where x = (2π + lam)/(2π − lam). -/
theorem ief_screening_factor_in_terms_of_field_ratio (eps lam : ℝ) (heps : 0 < eps) (hne : 2 * π * (eps + 1) - lam * (eps - 1) ≠ 0)
    (hne1 : eps + (2 * π + lam) / (2 * π - lam) ≠ 0) (hne2 : 2 * π - lam ≠ 0) :
    (eps - 1) * (2 * π - lam) / (2 * π * (eps + 1) - lam * (eps - 1)) = (eps - 1) / (eps + (2 * π + lam) / (2 * π - lam)) := by
  field_simp
  ring

/-- For x > 0, eps > 0 and eps ≠ 1, one minus the ratio of the IEF-PCM screening factor (eps − 1)/(eps + x) to the C-PCM factor (eps − 1)/eps equals x/(eps + x). -/
theorem single_mode_relative_gap_between_ief_and_cpcm (x eps : ℝ) (hx : 0 < x) (heps : 0 < eps) (hne : (eps - 1) / eps ≠ 0) :
    1 - (eps - 1) / (eps + x) / ((eps - 1) / eps) = x / (eps + x) := by
  grind

end ScreeningOfACavityModeIn
